import Mathlib

/-!
# Stop-layer loss from etch nonuniformity and end-point timing error

A film on a stop layer is etched at constant local rates until the last point clears, plus at most the timing allowance ts. Local thickness Hloc lies within hs(1±uu) and local rate rloc within Rs(1±vv); uu and vv are fractional half-ranges, and rps = Rs(1+vv). Once uncovered, the stop layer etches at rloc/Ss (Ss: selectivity), losing (rloc·Ttot−Hloc)/Ss by the total etch time Ttot. tmins and tmaxs are the earliest and latest possible clearing times, Dts the clearing spread. Lmaxs is the upper bound on the loss, Lnus and Ltims its nonuniformity and timing parts, Lones a shorter estimate of it, and Lbs the loss budget. bs is the longest extra delay of the end-point report. With position xi from −1 to 1 and thickness hs(1+uu·xi), aligned maps have rate Rs(1+vv·xi) and opposed maps Rs(1−vv·xi).
-/

open Real

namespace StopLayerLossFromEtchNonuniformity

/-- The difference (1 + uu)(1 + vv) − (1 − uu)(1 − vv), which appears in the numerator of the clearing spread, equals twice the sum of the two fractional half-ranges. -/
theorem clearing_spread_numerator (uu vv : ℝ) (huu : 0 < uu) (hvv : 0 < vv) :
    (1 + uu) * (1 + vv) - (1 - uu) * (1 - vv) = 2 * (uu + vv) := by
  ring

/-- The clearing time of the thickest film at the lowest rate minus that of the thinnest film at the highest rate equals Dts = 2(hs/Rs)(uu + vv)/(1 − vv²). -/
theorem latest_minus_earliest_clearing_time (hs Rs uu vv Dts tmaxs tmins : ℝ) (hhs : 0 < hs) (hRs : 0 < Rs) (huu : 0 < uu)
    (hvv : 0 < vv) (hne : 1 - vv ^ 2 ≠ 0) (hne1 : Rs * (1 - vv) ≠ 0)
    (eDts : Dts = 2 * (hs / Rs) * (uu + vv) / (1 - vv ^ 2))
    (etmaxs : tmaxs = hs * (1 + uu) / (Rs * (1 - vv)))
    (etmins : tmins = hs * (1 - uu) / (Rs * (1 + vv))) :
    tmaxs - tmins = Dts := by
  subst etmins etmaxs eDts
  grind

/-- The loss bound is the sum of the nonuniformity part 2hs(uu + vv)/[Ss(1 − vv)] and the timing part Rs(1 + vv)ts/Ss. -/
theorem loss_bound_eq_nonuniformity_plus_timing (hs Rs Ss ts uu vv Lmaxs Lnus Ltims : ℝ) (hhs : 0 < hs) (hRs : 0 < Rs) (hSs : 0 < Ss)
    (hts : 0 < ts) (huu : 0 < uu) (hvv : 0 < vv) (hne : 1 - vv ≠ 0)
    (hne1 : Ss * (1 - vv) ≠ 0)
    (eLmaxs : Lmaxs = hs / Ss * ((1 + uu) * (1 + vv) / (1 - vv) - (1 - uu)) + Rs * (1 + vv) * ts / Ss)
    (eLnus : Lnus = 2 * hs * (uu + vv) / (Ss * (1 - vv)))
    (eLtims : Ltims = Rs * (1 + vv) * ts / Ss) :
    Lmaxs = Lnus + Ltims := by
  subst eLtims eLnus eLmaxs
  field_simp
  ring

/-- The loss bound equals the highest stop-layer rate rps/Ss times the sum of the clearing spread and the timing allowance. -/
theorem loss_bound_eq_rate_times_time (hs Rs Ss ts uu vv Dts Lmaxs rps : ℝ) (hhs : 0 < hs) (hRs : 0 < Rs) (hSs : 0 < Ss)
    (hts : 0 < ts) (huu : 0 < uu) (hvv : 0 < vv) (hne : 1 - vv ^ 2 ≠ 0) (hne1 : 1 - vv ≠ 0)
    (eDts : Dts = 2 * (hs / Rs) * (uu + vv) / (1 - vv ^ 2))
    (eLmaxs : Lmaxs = hs / Ss * ((1 + uu) * (1 + vv) / (1 - vv) - (1 - uu)) + Rs * (1 + vv) * ts / Ss)
    (erps : rps = Rs * (1 + vv)) :
    Lmaxs = rps / Ss * (Dts + ts) := by
  subst erps eLmaxs eDts
  field_simp
  ring

/-- The short estimate [2hs(uu + vv) + Rs·ts]/Ss equals the nonuniformity part multiplied by 1 − vv plus the timing part divided by 1 + vv. -/
theorem short_estimate_in_terms_of_loss_parts (hs Rs Ss ts uu vv Lnus Lones Ltims : ℝ) (hhs : 0 < hs) (hRs : 0 < Rs) (hSs : 0 < Ss)
    (hts : 0 < ts) (huu : 0 < uu) (hvv : 0 < vv) (hne : Ss * (1 - vv) ≠ 0)
    (eLnus : Lnus = 2 * hs * (uu + vv) / (Ss * (1 - vv)))
    (eLones : Lones = (2 * hs * (uu + vv) + Rs * ts) / Ss)
    (eLtims : Ltims = Rs * (1 + vv) * ts / Ss) :
    Lones = (1 - vv) * Lnus + Ltims / (1 + vv) := by
  subst eLtims eLones eLnus
  grind

/-- The loss bound minus the short estimate equals vv times the nonuniformity part plus vv/(1 + vv) times the timing part. -/
theorem loss_bound_minus_short_estimate (hs Rs Ss ts uu vv Lmaxs Lnus Lones Ltims : ℝ) (hhs : 0 < hs) (hRs : 0 < Rs)
    (hSs : 0 < Ss) (hts : 0 < ts) (huu : 0 < uu) (hvv : 0 < vv) (hne : 1 - vv ≠ 0)
    (hne1 : Ss * (1 - vv) ≠ 0)
    (eLmaxs : Lmaxs = hs / Ss * ((1 + uu) * (1 + vv) / (1 - vv) - (1 - uu)) + Rs * (1 + vv) * ts / Ss)
    (eLnus : Lnus = 2 * hs * (uu + vv) / (Ss * (1 - vv)))
    (eLones : Lones = (2 * hs * (uu + vv) + Rs * ts) / Ss)
    (eLtims : Ltims = Rs * (1 + vv) * ts / Ss) :
    Lmaxs - Lones = vv * Lnus + vv * Ltims / (1 + vv) := by
  subst eLtims eLones eLnus eLmaxs
  field_simp
  ring

/-- Ss times the gap between the bound and the local loss is the sum of three terms: rps times the unused time tmaxs + ts − Ttot, the rate deficit rps − rloc times Ttot, and the local thickness in excess of hs(1 − uu). -/
theorem gap_to_loss_bound_as_three_terms (hs Rs Ss ts Hloc rloc Ttot uu vv Lmaxs rps tmaxs : ℝ) (hhs : 0 < hs) (hRs : 0 < Rs)
    (hSs : 0 < Ss) (hts : 0 < ts) (hHloc : 0 < Hloc) (hrloc : 0 < rloc) (hTtot : 0 < Ttot)
    (huu : 0 < uu) (hvv : 0 < vv) (hne : 1 - vv ≠ 0) (hne1 : Rs * (1 - vv) ≠ 0)
    (eLmaxs : Lmaxs = hs / Ss * ((1 + uu) * (1 + vv) / (1 - vv) - (1 - uu)) + Rs * (1 + vv) * ts / Ss)
    (erps : rps = Rs * (1 + vv)) (etmaxs : tmaxs = hs * (1 + uu) / (Rs * (1 - vv))) :
    Ss * Lmaxs - (rloc * Ttot - Hloc) = rps * (tmaxs + ts - Ttot) + (rps - rloc) * Ttot + (Hloc - hs * (1 - uu)) := by
  subst etmaxs erps eLmaxs
  field_simp
  ring

/-- For opposed maps etched for the latest possible clearing time plus the full allowance, the loss at xi = −1 equals the loss bound. -/
theorem opposed_maps_reach_loss_bound (hs Rs Ss ts uu vv Lmaxs : ℝ) (hhs : 0 < hs) (hRs : 0 < Rs) (hSs : 0 < Ss) (hts : 0 < ts)
    (huu : 0 < uu) (hvv : 0 < vv) (hne : 1 - vv ≠ 0) (hne1 : Rs * (1 - vv) ≠ 0)
    (eLmaxs : Lmaxs = hs / Ss * ((1 + uu) * (1 + vv) / (1 - vv) - (1 - uu)) + Rs * (1 + vv) * ts / Ss) :
    (Rs * (1 - vv * (-1)) * (hs * (1 + uu) / (Rs * (1 - vv)) + ts) - hs * (1 + uu * (-1))) / Ss = Lmaxs := by
  subst eLmaxs
  field_simp
  ring

/-- For aligned maps, at xi > 0, the derivative of the local clearing time with respect to xi is (hs/Rs)(uu − vv)/(1 + vv·xi)². -/
theorem aligned_maps_clearing_time_slope (hs Rs uu vv xi : ℝ) (hhs : 0 < hs) (hRs : 0 < Rs) (huu : 0 < uu) (hvv : 0 < vv)
    (hxi : 0 < xi) :
    deriv (fun xi ↦ hs / Rs * (1 + uu * xi) / (1 + vv * xi)) xi = hs / Rs * (uu - vv) / (1 + vv * xi) ^ 2 := by
  have hder : HasDerivAt (fun xi ↦ hs / Rs * (1 + uu * xi) / (1 + vv * xi)) _ xi :=
    ((((hasDerivAt_id' _).const_mul uu).const_add 1).const_mul (hs / Rs)).fun_div (((hasDerivAt_id' _).const_mul vv).const_add 1) (by positivity)
  rw [hder.deriv]
  ring

/-- For aligned maps etched for the clearing time at xi = −1 plus the full allowance, the derivative of rate times etch time minus thickness (Ss times the loss at a cleared point) with respect to xi is hs(vv − uu)/(1 − vv) + Rs·vv·ts at xi > 0. -/
theorem aligned_maps_loss_slope (hs Rs ts uu vv xi : ℝ) (hhs : 0 < hs) (hRs : 0 < Rs) (hts : 0 < ts) (huu : 0 < uu)
    (hvv : 0 < vv) (hxi : 0 < xi) (hne : 1 - vv ≠ 0) :
    deriv (fun xi ↦ Rs * (1 + vv * xi) * (hs / Rs * (1 - uu) / (1 - vv) + ts) - hs * (1 + uu * xi)) xi = hs * (vv - uu) / (1 - vv) + Rs * vv * ts := by
  have hder : HasDerivAt (fun xi ↦ Rs * (1 + vv * xi) * (hs / Rs * (1 - uu) / (1 - vv) + ts) - hs * (1 + uu * xi)) _ xi :=
    (((((hasDerivAt_id' _).const_mul vv).const_add 1).const_mul Rs).mul_const (hs / Rs * (1 - uu) / (1 - vv) + ts)).fun_sub ((((hasDerivAt_id' _).const_mul uu).const_add 1).const_mul hs)
  rw [hder.deriv]
  field_simp
  ring

/-- With a timing allowance equal to the clearing spread plus the delay bs, the loss bound equals twice the nonuniformity part plus rps·bs/Ss. -/
theorem allowance_covering_spread_doubles_nonuniformity_part (hs Rs Ss bs uu vv Dts Lnus rps : ℝ) (hhs : 0 < hs) (hRs : 0 < Rs) (hSs : 0 < Ss)
    (hbs : 0 < bs) (huu : 0 < uu) (hvv : 0 < vv) (hne : 1 - vv ^ 2 ≠ 0)
    (hne1 : Ss * (1 - vv) ≠ 0) (hne2 : 1 - vv ≠ 0)
    (eDts : Dts = 2 * (hs / Rs) * (uu + vv) / (1 - vv ^ 2))
    (eLnus : Lnus = 2 * hs * (uu + vv) / (Ss * (1 - vv))) (erps : rps = Rs * (1 + vv)) :
    hs / Ss * ((1 + uu) * (1 + vv) / (1 - vv) - (1 - uu)) + Rs * (1 + vv) * (Dts + bs) / Ss = 2 * Lnus + rps * bs / Ss := by
  subst erps eLnus eDts
  field_simp
  ring

/-- Inserting Ss·Lbs/rps − Dts for the timing allowance makes the expression for the loss bound equal to the budget Lbs. -/
theorem loss_bound_eq_budget_at_limiting_allowance (hs Rs Ss Lbs uu vv Dts rps : ℝ) (hhs : 0 < hs) (hRs : 0 < Rs) (hSs : 0 < Ss)
    (hLbs : 0 < Lbs) (huu : 0 < uu) (hvv : 0 < vv) (hne : 1 - vv ^ 2 ≠ 0) (hne1 : 1 - vv ≠ 0)
    (eDts : Dts = 2 * (hs / Rs) * (uu + vv) / (1 - vv ^ 2)) (erps : rps = Rs * (1 + vv)) :
    hs / Ss * ((1 + uu) * (1 + vv) / (1 - vv) - (1 - uu)) + Rs * (1 + vv) * (Ss * Lbs / rps - Dts) / Ss = Lbs := by
  subst erps eDts
  field_simp
  ring

end StopLayerLossFromEtchNonuniformity
